import Mathlib

/-!
# Principal angle of an absorbing surface: cubic equation and limit of vanishing absorption

A plane wave in vacuum meets the flat surface of a homogeneous, isotropic, non-magnetic absorber at the angle of incidence θ. The relative permittivity is ε = a + ib, so a is its real part and b its imaginary part, and u = sin²θ. At the principal angle, the reflection coefficients for p and s polarisation differ in phase by 90°. The condition for this angle is taken as given: |ε − sin²θ| = sin²θ tan²θ, or equivalently |ε − u|(1 − u) = u² with 0 < u < 1. For a ≥ 1 and b → 0 it becomes a − u = u²/(1 − u).
-/

open Real

namespace PrincipalAngleOfAnAbsorbingSurface

/-- The difference between the squared sides of the principal-angle condition, |ε − u|²(1 − u)² − u⁴, equals the negative of a cubic polynomial in u = sin²θ, with coefficients set by the real and imaginary parts of the permittivity. -/
theorem squared_principal_angle_condition_eq_neg_cubic (u a b : ℝ) (hu : 0 < u) (ha : 0 < a) (hb : 0 < b) :
    ((a - u) ^ 2 + b ^ 2) * (1 - u) ^ 2 - u ^ 4 = -(2 * (1 + a) * u ^ 3 - (a ^ 2 + b ^ 2 + 4 * a + 1) * u ^ 2 + 2 * (a ^ 2 + b ^ 2 + a) * u - (a ^ 2 + b ^ 2)) := by
  ring

/-- For a positive real permittivity a, the value sin²θ = a/(1 + a) satisfies the principal-angle condition without absorption, a − sin²θ = sin⁴θ/(1 − sin²θ). -/
theorem principal_angle_condition_without_absorption (a : ℝ) (ha : 0 < a) (hne : 1 - a / (1 + a) ≠ 0) :
    a - a / (1 + a) = (a / (1 + a)) ^ 2 / (1 - a / (1 + a)) := by
  field_simp
  ring

end PrincipalAngleOfAnAbsorbingSurface
